import Mathlib

/-!
# Film stress from wafer curvature at small film thickness

A film of thickness hf lies on a circular wafer of thickness hs with a free edge and no transverse load. Both are linear elastic with the same Young's modulus Em and Poisson's ratio nu, and both thicknesses are uniform. The misfit strain is equal in all in-plane directions, uniform through the film thickness and dependent only on the radius r. Thin-plate kinematics with small slopes apply.

For the deflection w(r), positive towards the film side, Kx = w″ + w′/r is the local curvature sum and Kb its area average over the wafer; both are taken as positive. S is the sum of the radial and circumferential film stresses, averaged through the film thickness, with tension positive. It satisfies

hf·S = Em·(hs + hf)³/(3(1 − nu²)·hs)·(Kx − (1 − nu)/2·Kb) − Em·hf/(1 − nu)·((hs + hf)²/(6·hs) + hs/2)·Kx.
-/

open Real

namespace FilmStressFromWaferCurvatureAt

/-- At hf = 0, the curvature expression for hf·S equals Em·hs²/(6(1 − nu)) times Kx + (1 − nu)/(1 + nu)·(Kx − Kb). -/
theorem film_thickness_times_stress_sum_at_zero_thickness (hs nu Em Kx Kb : ℝ) (hhs : 0 < hs) (hnu : 0 < nu) (hEm : 0 < Em) (hKx : 0 < Kx)
    (hKb : 0 < Kb) (hne : 3 * (1 - nu ^ 2) * hs ≠ 0) (hne1 : 1 - nu ≠ 0)
    (hne2 : 6 * (1 - nu) ≠ 0) :
    Em * (hs + 0) ^ 3 / (3 * (1 - nu ^ 2) * hs) * (Kx - (1 - nu) / 2 * Kb) - Em * 0 / (1 - nu) * ((hs + 0) ^ 2 / (6 * hs) + hs / 2) * Kx = Em * hs ^ 2 / (6 * (1 - nu)) * (Kx + (1 - nu) / (1 + nu) * (Kx - Kb)) := by
  grind

/-- With Kx and Kb held fixed, the derivative of the curvature expression for hf·S with respect to hf, taken at hf = 0, is Em·hs/(1 − nu²) times (1 − 2·nu)/3·Kx − (1 − nu)/2·Kb. -/
theorem deriv_film_thickness_times_stress_sum_at_zero_thickness (hs nu Em Kx Kb : ℝ) (hhs : 0 < hs) (hnu : 0 < nu) (hEm : 0 < Em) (hKx : 0 < Kx)
    (hKb : 0 < Kb) (hne : 3 * (1 - nu ^ 2) * hs ≠ 0) (hne1 : 1 - nu ≠ 0)
    (hne2 : 1 - nu ^ 2 ≠ 0) :
    deriv (fun hf ↦ Em * (hs + hf) ^ 3 / (3 * (1 - nu ^ 2) * hs) * (Kx - (1 - nu) / 2 * Kb) - Em * hf / (1 - nu) * ((hs + hf) ^ 2 / (6 * hs) + hs / 2) * Kx) 0 = Em * hs / (1 - nu ^ 2) * ((1 - 2 * nu) / 3 * Kx - (1 - nu) / 2 * Kb) := by
  have hder : HasDerivAt (fun hf ↦ Em * (hs + hf) ^ 3 / (3 * (1 - nu ^ 2) * hs) * (Kx - (1 - nu) / 2 * Kb) - Em * hf / (1 - nu) * ((hs + hf) ^ 2 / (6 * hs) + hs / 2) * Kx) _ 0 :=
    ((((((hasDerivAt_id' _).const_add hs).fun_pow 3).const_mul Em).div_const (3 * (1 - nu ^ 2) * hs)).mul_const (Kx - (1 - nu) / 2 * Kb)).fun_sub (((((hasDerivAt_id' _).const_mul Em).div_const (1 - nu)).fun_mul (((((hasDerivAt_id' _).const_add hs).fun_pow 2).div_const (6 * hs)).add_const (hs / 2))).mul_const Kx)
  rw [hder.deriv]
  field_simp
  ring

end FilmStressFromWaferCurvatureAt
